import Mathlib

/-!
# g factors of a low-spin d⁵ ion at zero tetragonal splitting

A low-spin d⁵ ion in an octahedral field has one hole in the t₂g orbitals. States with e_g electrons are left out, the Coulomb energy is taken as equal for all six t₂g⁵ states, and the electron spin factor is 2. Within t₂g the orbital angular momentum is −k times that of a p electron, with the same k > 0 for all components; k = 1 for pure d orbitals.

A tetragonal distortion along z raises the xy orbital by Δ relative to yz and zx, and ζ > 0 is the spin–orbit parameter. The g factors for a field along z (g∥) and perpendicular to it (g⊥) depend on k and x = Δ/ζ. The theorems put x = 0, which is the 0 in 1 − 2 * 0. The root √((1 − 2x)² + 8) is R, and the mixing angle θ of the ground doublet has cos 2θ = (1 − 2x)/R and sin 2θ = 2√2/R.
-/

open Real

namespace GFactorsOfALowSpin

/-- At Δ/ζ = 0, the expression (1 + k)(1 + cos 2θ) − (1 − cos 2θ) for |g∥| equals (2 + 4k)/3. -/
theorem g_parallel_at_zero_splitting (k : ℝ) (hk : 0 < k) (hne : √((1 - 2 * 0) ^ 2 + 8) ≠ 0) :
    (1 + k) * (1 + (1 - 2 * 0) / √((1 - 2 * 0) ^ 2 + 8)) - (1 - (1 - 2 * 0) / √((1 - 2 * 0) ^ 2 + 8)) = (2 + 4 * k) / 3 := by
  ring

/-- At Δ/ζ = 0, the expression 1 − cos 2θ + √2 k sin 2θ for |g⊥| equals (2 + 4k)/3. -/
theorem g_perp_at_zero_splitting (k : ℝ) (hk : 0 < k) (hne : √((1 - 2 * 0) ^ 2 + 8) ≠ 0) :
    1 - (1 - 2 * 0) / √((1 - 2 * 0) ^ 2 + 8) + √2 * k * (2 * √2 / √((1 - 2 * 0) ^ 2 + 8)) = (2 + 4 * k) / 3 := by
  field_simp
  rw [Real.sq_sqrt (by positivity)]
  ring

end GFactorsOfALowSpin
